import Mathlib

/-!
# Throughput of a supply-limited batch ALD reactor

In a batch reactor for atomic layer deposition (ALD), identical wafers share one precursor inlet. During supply, molecules enter at a constant rate, and none are stored between supply steps. Each entering molecule binds irreversibly to a free site, and supply stops when the last site is filled. The supply time per cycle is therefore aa · ww, where ww is the number of wafers in the batch, treated as a real number, and aa is the supply time per wafer in one cycle: the number of molecules a wafer binds per cycle divided by the rate at which molecules enter. The purges and the oxidant step together take the time tt per cycle, independent of ww. The number of cycles is nn. The throughput, in wafers per unit cycling time without loading, is ww / (nn · (tt + aa · ww)).
-/

open Real

namespace ThroughputOfASupplyLimitedBatch

/-- The throughput equals the fraction ww / (ww + tt / aa) of the value 1 / (nn · aa). -/
theorem throughput_eq_saturation_form (ww tt aa nn : ℝ) (hww : 0 < ww) (htt : 0 < tt) (haa : 0 < aa) (hnn : 0 < nn) :
    ww / (nn * (tt + aa * ww)) = ww / (ww + tt / aa) / (nn * aa) := by
  field_simp
  ring

/-- The derivative of the throughput with respect to the number of wafers is tt / (nn · (tt + aa · ww)²). -/
theorem deriv_throughput_wrt_batch_size (ww tt aa nn : ℝ) (hww : 0 < ww) (htt : 0 < tt) (haa : 0 < aa) (hnn : 0 < nn) :
    deriv (fun ww ↦ ww / (nn * (tt + aa * ww))) ww = tt / (nn * (tt + aa * ww) ^ 2) := by
  have hder : HasDerivAt (fun ww ↦ ww / (nn * (tt + aa * ww))) _ ww :=
    (hasDerivAt_id' _).fun_div ((((hasDerivAt_id' _).const_mul aa).const_add tt).const_mul nn) (by positivity)
  rw [hder.deriv]
  field_simp
  ring

/-- For a batch of tt / aa wafers, the throughput is 1 / (2 · nn · aa). -/
theorem throughput_at_half_point (tt aa nn : ℝ) (htt : 0 < tt) (haa : 0 < aa) (hnn : 0 < nn) :
    tt / aa / (nn * (tt + aa * (tt / aa))) = 1 / (2 * nn * aa) := by
  field_simp
  ring

end ThroughputOfASupplyLimitedBatch
